import Mathlib

/-!
# Diffusive outflow and energy balance of a dissolving hemispherical metal nucleus

A hemispherical metal nucleus of radius r dissolves on an inert conducting seed layer that connects it to large grains of the same metal. Its ions move by steady radial diffusion through a dilute, ideal solution, and charge transfer is fast.

The distance from the centre of the hemisphere's base is rho, and Ds is the ions' diffusion coefficient. Their concentration is cs at the nucleus surface and c0 far away, where it is in equilibrium with the large grains. The metal has surface energy sf per unit area and molar volume Vs. RT is the gas constant times the absolute temperature, v is the rate dr/dt (negative for shrinkage), and wv is the molar outflow per unit time.

The nucleus has excess surface energy 2π·r²·sf. For a small Gibbs–Thomson shift, 2·sf·Vs/(RT·r) ≪ 1, diffusion dissipates free energy at the rate RT·wv²/(2π·Ds·c0·r).
-/

open Real

namespace DiffusiveOutflowAndEnergyBalanceOf

/-- For the concentration profile C(rho) = c0 + (cs − c0)·r/rho, the molar outflow −2π·rho²·Ds·dC/drho through a hemisphere of radius rho equals 2π·r·Ds·(cs − c0), independent of rho. -/
theorem diffusive_outflow_independent_of_distance (r rho Ds c0 cs : ℝ) (hr : 0 < r) (hrho : 0 < rho) (hDs : 0 < Ds) (hc0 : 0 < c0)
    (hcs : 0 < cs) :
    (-Ds) * 2 * π * rho ^ 2 * deriv (fun rho ↦ c0 + (cs - c0) * r / rho) rho = 2 * π * r * Ds * (cs - c0) := by
  have hder : HasDerivAt (fun rho ↦ c0 + (cs - c0) * r / rho) _ rho :=
    ((hasDerivAt_const _ ((cs - c0) * r)).fun_div (hasDerivAt_id' _) (by positivity)).const_add c0
  rw [hder.deriv]
  field_simp
  ring

/-- If the radius changes at the small-shift rate v = −2·Ds·c0·sf·Vs²/(RT·r²) and the molar outflow is wv = −2π·r²·v/Vs, then the dissipation rate RT·wv²/(2π·Ds·c0·r) equals the rate of release of surface energy, −v·d(2π·r²·sf)/dr. -/
theorem small_shift_rate_satisfies_energy_balance (r sf Vs Ds c0 RT v wv : ℝ) (hr : 0 < r) (hsf : 0 < sf) (hVs : 0 < Vs) (hDs : 0 < Ds)
    (hc0 : 0 < c0) (hRT : 0 < RT) (ev : v = (-2) * Ds * c0 * sf * Vs ^ 2 / (RT * r ^ 2))
    (ewv : wv = (-2) * π * r ^ 2 * v / Vs) :
    RT * wv ^ 2 / (2 * π * Ds * c0 * r) = (-deriv (fun r ↦ 2 * π * r ^ 2 * sf) r) * v := by
  subst ewv ev
  have hder : HasDerivAt (fun r ↦ 2 * π * r ^ 2 * sf) _ r :=
    (((hasDerivAt_id' _).fun_pow 2).const_mul (2 * π)).mul_const sf
  rw [hder.deriv]
  field_simp
  ring

end DiffusiveOutflowAndEnergyBalanceOf
